import Mathlib

/-!
# Algebraic steps in the inverse-cube attraction between two undoped graphene sheets

Two undoped graphene sheets (massless Dirac electrons, zero temperature, no tunnelling) lie a distance Ds apart in a uniform medium of relative permittivity ε. In the random-phase approximation their interaction energy per area is (ħ/(4π²))∫q dq∫du ln(1 − f²x²) = −C₃/Ds³, where C₃ = ħvJ/(16π²) and J = ∫Li₄(f²) ds, all integrals running from 0 to ∞.

Here q is the in-plane wave number, u the imaginary frequency, x = exp(−q·Ds), hb is ħ, vv the Dirac velocity v, kap is κ = e²/(4πε₀ε), gg the coupling g = πκ/(2ħv), and ss is s = u/(vq). fs is the fraction f of an applied potential that one sheet screens.

With V = 2πκ/q and χ₀ a free sheet's density response, aa means a = −Vχ₀ in the channel identity, C₃ in the force theorem, and b = −χ₀/q² in the round-trip integrand.
-/

open Real

namespace AlgebraicStepsInTheInverseCube

/-- For a = aa, the product of the even and odd channel factors 1 + a(1 ± x), divided by its value (1 + a)² at infinite separation, equals 1 − f²x² with f = a/(1 + a). -/
theorem channel_product_ratio_eq_one_sub_round_trip (aa x : ℝ) (haa : 0 < aa) (hx : 0 < x) :
    (1 + aa * (1 + x)) * (1 + aa * (1 - x)) / (1 + aa) ^ 2 = 1 - (aa / (1 + aa)) ^ 2 * x ^ 2 := by
  field_simp
  ring

/-- For an energy per area −C₃/Ds³ with C₃ = aa > 0, the force per area, defined as minus the derivative with respect to Ds, is −3C₃/Ds⁴. -/
theorem inverse_cube_energy_gives_inverse_fourth_power_force (Ds aa : ℝ) (hDs : 0 < Ds) (haa : 0 < aa) :
    -deriv (fun Ds ↦ (-aa) / Ds ^ 3) Ds = (-3) * aa / Ds ^ 4 := by
  have hder : HasDerivAt (fun Ds ↦ (-aa) / Ds ^ 3) _ Ds :=
    (hasDerivAt_const _ (-aa)).fun_div ((hasDerivAt_id' _).fun_pow 3) (by positivity)
  rw [hder.deriv]
  field_simp
  ring

/-- Inserting the weak-coupling form J = (π/2)g², with g = πκ/(2ħv), into C₃ = ħvJ/(16π²) gives πκ²/(128ħv). -/
theorem energy_coefficient_from_weak_coupling_form (vv hb kap : ℝ) (hvv : 0 < vv) (hhb : 0 < hb) (hkap : 0 < kap) :
    hb * vv / (16 * π ^ 2) * (π / 2) * (π * kap / (2 * hb * vv)) ^ 2 = π * kap ^ 2 / (128 * hb * vv) := by
  field_simp
  ring

/-- The prefactor ħv/(16π²) of C₃ times the coupling g = πκ/(2ħv) equals κ/(32π), which does not contain the Dirac velocity. -/
theorem prefactor_times_coupling_independent_of_velocity (vv hb kap : ℝ) (hvv : 0 < vv) (hhb : 0 < hb) (hkap : 0 < kap) :
    hb * vv / (16 * π ^ 2) * (π * kap / (2 * hb * vv)) = kap / (32 * π) := by
  field_simp
  ring

/-- At fixed scaled frequency s, the screened fraction f = g/(g + √(1 + s²)) satisfies g ∂f/∂g = f(1 − f). -/
theorem coupling_times_derivative_of_screened_fraction (gg ss fs : ℝ) (hgg : 0 < gg) (hss : 0 < ss) (efs : fs = gg / (gg + √(1 + ss ^ 2))) :
    gg * deriv (fun gg ↦ gg / (gg + √(1 + ss ^ 2))) gg = fs * (1 - fs) := by
  subst efs
  have hder : HasDerivAt (fun gg ↦ gg / (gg + √(1 + ss ^ 2))) _ gg :=
    (hasDerivAt_id' _).fun_div ((hasDerivAt_id' _).add_const (√(1 + ss ^ 2))) (by positivity)
  rw [hder.deriv]
  field_simp

/-- With the weak-screening form f = 2πκbq, where b = aa, the factor (ħ/(4π²))·q·f² in the energy integrand of a single round trip across the gap equals ħκ²q³b². -/
theorem round_trip_integrand_for_weak_screening (q hb kap aa : ℝ) (hq : 0 < q) (hhb : 0 < hb) (hkap : 0 < kap) (haa : 0 < aa) :
    hb / (4 * π ^ 2) * q * (2 * π * kap * aa * q) ^ 2 = hb * kap ^ 2 * q ^ 3 * aa ^ 2 := by
  field_simp
  ring

end AlgebraicStepsInTheInverseCube
